import Mathlib

/-!
# Two-photon detachment of H⁻ in a contact-potential model

One active electron of H⁻ is bound by a contact potential, with a bound state proportional to e^(−br)/r. It absorbs one XUV and one infrared photon, in either order, and leaves with momentum k. Atomic units are used.

b is the decay constant of the bound state, so the binding energy is b²/2. g is twice the XUV photon energy and h twice the infrared photon energy. B1 = g + h equals k² + b² by energy conservation. The squared momentum between the two photons is g − b² if the XUV photon comes first and h − b² if the infrared photon does. p is the kinetic energy after the XUV photon alone, divided by the binding energy.
-/

open Real

namespace TwoPhotonDetachmentOfHIn

/-- In length form, the s-wave overlaps for the two photon orders, without their terms cubic in the intermediate momentum and without the common factor k/√(k² + b²), add up to 8b(k² − b²)/(gh)². Here k² − b² is written as g + h − 2b². -/
theorem length_form_s_wave_overlap_without_cubic_terms (b g h B1 : ℝ) (hb : 0 < b) (hg : 0 < g) (hh : 0 < h) (eB1 : B1 = g + h) :
    4 * b * ((2 * g / B1 ^ 2 + 1 / B1 - 1 / h + 2 * (g - b ^ 2) / h ^ 2) / g ^ 2 + (2 * h / B1 ^ 2 + 1 / B1 - 1 / g + 2 * (h - b ^ 2) / g ^ 2) / h ^ 2) = 8 * b * (g + h - 2 * b ^ 2) / (g * h) ^ 2 := by
  subst eB1
  field_simp
  ring

/-- In the velocity-form d-wave amplitude, the energy factors 1/(h(g + h)) for XUV first and 1/(g(g + h)) for infrared first add up to 1/(gh). -/
theorem d_wave_energy_factors_of_both_photon_orders_sum (g h : ℝ) (hg : 0 < g) (hh : 0 < h) :
    (1 / g + 1 / h) / (g + h) = 1 / (g * h) := by
  field_simp
  ring

/-- The phase arctan √p of the velocity-form s-wave term with the XUV photon first has the derivative 1/(2√p(1 + p)) with respect to p. -/
theorem deriv_xuv_first_s_wave_phase (p : ℝ) (hp : 0 < p) :
    deriv (fun p ↦ arctan (√p)) p = 1 / (2 * √p * (1 + p)) := by
  have hder : HasDerivAt (fun p ↦ arctan (√p)) _ p :=
    ((hasDerivAt_id' _).sqrt (by positivity)).arctan
  rw [hder.deriv]
  grind

end TwoPhotonDetachmentOfHIn
